import Mathlib

/-!
# Energy barrier of a uniaxial magnetic particle in a reverse field

A uniaxial magnetic particle has its easy axis along the applied field. Its magnetisation first points one way along this axis, and the field points the opposite way. The variable c is the cosine of the angle between the magnetisation and its original direction, so c = 1 is the starting state. The symbol x is the magnitude of the reverse field divided by H₀, the field at which the barrier for leaving the starting state vanishes. Energies are divided by Kv, where K is the anisotropy constant and v the particle volume. In these units the energy is taken to be 1 − c² + 2xc.
-/

open Real

namespace EnergyBarrierOfAUniaxialMagnetic

/-- For a positive reduced field x, the derivative of the particle's energy with respect to c is zero at c = x. -/
theorem energy_stationary_at_cos_eq_reduced_field (x : ℝ) (hx : 0 < x) :
    deriv (fun c ↦ 1 - c ^ 2 + 2 * x * c) x = 0 := by
  have hder : HasDerivAt (fun c ↦ 1 - c ^ 2 + 2 * x * c) _ x :=
    (((hasDerivAt_id' _).fun_pow 2).const_sub 1).fun_add ((hasDerivAt_id' _).const_mul (2 * x))
  rw [hder.deriv]
  ring

/-- For a positive reduced field x, the energy at c = x minus the energy of the starting state c = 1 is (1 − x)², in units of Kv. -/
theorem energy_difference_from_start_eq_sq (x : ℝ) (hx : 0 < x) :
    1 - x ^ 2 + 2 * x * x - (1 - 1 ^ 2 + 2 * x * 1) = (1 - x) ^ 2 := by
  ring

end EnergyBarrierOfAUniaxialMagnetic
